import Mathlib

/-!
# Relative telegraph noise of a fast-switched transistor at low and high frequency

A transistor conducts during half of each switching period, and a single trap changes its current when filled. In the on-phase the trap fills and empties at the same rate k. In the off-phase it does not fill and empties at rate m·k, with m > 0. In units of k, the period-averaged rates are c = 1/2 for filling, e = (1 + m)/2 for emptying and λ = c + e = (2 + m)/2 in total.

It is taken as given that, for switching much faster than the trap rates and the observed angular frequency ω, the noise spectrum divided by the squared mean trap-free current is proportional to c·e/[λ(λ² + ω²)]. The same form holds for a transistor held on, with c = e = 1 and λ = 2. The theorems evaluate the ratio r of the switched to the constant-bias value.
-/

open Real

namespace RelativeTelegraphNoiseOfAFast

/-- At zero frequency, where each relative noise is proportional to c·e/λ³, the ratio of switched to constant bias is r = 16(1 + m)/(2 + m)³. -/
theorem relative_noise_ratio_at_zero_frequency (m : ℝ) (hm : 0 < m) :
    1 / 2 * ((1 + m) / 2) / ((2 + m) / 2) ^ 3 / (1 / 8) = 16 * (1 + m) / (2 + m) ^ 3 := by
  field_simp
  ring

/-- For ω far above the total trap rates, where each relative noise is proportional to c·e/λ, the ratio of switched to constant bias is r = (1 + m)/(2 + m). -/
theorem relative_noise_ratio_at_high_frequency (m : ℝ) (hm : 0 < m) :
    1 / 2 * ((1 + m) / 2) / ((2 + m) / 2) / (1 / 2) = (1 + m) / (2 + m) := by
  field_simp

end RelativeTelegraphNoiseOfAFast
